import Mathlib

/-!
# Void swelling of a nickel film under ion irradiation

Nickel ions cross a nickel film and create mobile vacancies and interstitials in equal numbers. These are lost only to voids and dislocations, and production balances loss. Voids absorb both defects equally well; dislocations prefer interstitials.

Around a spherical void of radius Rv, the vacancy concentration per volume at distance r from the centre is cinf · (1 − Rv/r), where cinf is its value far away and Dv is the vacancy diffusion coefficient.

A sink strength is the loss rate per atom divided by the diffusion coefficient and the defect fraction per atom. For dislocations it is 1 + B times as large for interstitials as for vacancies, which defines the bias B. Q is the dislocation sink strength for vacancies divided by the void sink strength. Swelling is void volume per volume of solid matter; f is the swelling per surviving displacement per atom, and f0 is its leading form for small B.
-/

open Real

namespace VoidSwellingOfANickelFilm

/-- For the concentration profile cinf · (1 − Rv/r) around a void, the inward vacancy current through a sphere of radius r is 4π · Rv · Dv · cinf, independent of r. -/
theorem vacancy_current_into_void (r Rv cinf Dv : ℝ) (hr : 0 < r) (hRv : 0 < Rv) (hcinf : 0 < cinf) (hDv : 0 < Dv) :
    4 * π * r ^ 2 * Dv * deriv (fun r ↦ cinf * (1 - Rv / r)) r = 4 * π * Rv * Dv * cinf := by
  have hder : HasDerivAt (fun r ↦ cinf * (1 - Rv / r)) _ r :=
    (((hasDerivAt_const _ Rv).fun_div (hasDerivAt_id' _) (by positivity)).const_sub 1).const_mul cinf
  rw [hder.deriv]
  field_simp
  ring

/-- The small-bias swelling f0 divided by the full swelling f, both per surviving displacement per atom, is 1 + B · Q / (1 + Q). -/
theorem small_bias_to_full_swelling_ratio (B Q f f0 : ℝ) (hB : 0 < B) (hQ : 0 < Q) (ef : f = B * Q / ((1 + Q) * (1 + (1 + B) * Q)))
    (ef0 : f0 = B * Q / (1 + Q) ^ 2) :
    f0 / f = 1 + B * Q / (1 + Q) := by
  subst ef0 ef
  field_simp
  ring

/-- The small-bias swelling per surviving displacement per atom, divided by the bias, is Q / (1 + Q)². It differs from one quarter by (1 − Q)² / (4 · (1 + Q)²). -/
theorem small_bias_swelling_gap_to_quarter (Q : ℝ) (hQ : 0 < Q) :
    1 / 4 - Q / (1 + Q) ^ 2 = (1 - Q) ^ 2 / (4 * (1 + Q) ^ 2) := by
  field_simp
  ring

/-- At fixed bias, the derivative of the small-bias swelling per surviving displacement per atom with respect to the sink-strength ratio Q is B · (1 − Q) / (1 + Q)³. -/
theorem deriv_small_bias_swelling_by_sink_ratio (B Q : ℝ) (hB : 0 < B) (hQ : 0 < Q) :
    deriv (fun Q ↦ B * Q / (1 + Q) ^ 2) Q = B * (1 - Q) / (1 + Q) ^ 3 := by
  have hder : HasDerivAt (fun Q ↦ B * Q / (1 + Q) ^ 2) _ Q :=
    ((hasDerivAt_id' _).const_mul B).fun_div (((hasDerivAt_id' _).const_add 1).fun_pow 2) (by positivity)
  rw [hder.deriv]
  field_simp
  ring

/-- At the sink-strength ratio Q = 1/√(1 + B), the full swelling per surviving displacement per atom is (√(1 + B) − 1) / (√(1 + B) + 1). -/
theorem full_swelling_at_inverse_sqrt_sink_ratio (B : ℝ) (hB : 0 < B) :
    B * (1 / √(1 + B)) / ((1 + 1 / √(1 + B)) * (1 + (1 + B) * (1 / √(1 + B)))) = (√(1 + B) - 1) / (√(1 + B) + 1) := by
  grind

end VoidSwellingOfANickelFilm
